# A unitary orbital rotation preserves the kinetic-energy density for all gradients exactly when it commutes with the occupation matrix

## Rotating orbitals with fixed occupations

Many meta-GGA functionals take the kinetic-energy density τ as an input. In atomic units τ = ½ Σᵢ fᵢ |∇φᵢ|², for orbitals φᵢ with occupations fᵢ. Suppose a program rotates its orbitals, for instance to localise them, but leaves the occupations attached to the orbital labels. With occupations 1 and 0, exchanging the two orbitals replaces ½|∇φ₁|² by ½|∇φ₂|². In general τ changes, and the energy with it, although the rotation was unitary.

For fixed occupations and a rotation that is the same at every point of space, the safe rotations are those that mix only orbitals of equal occupation.

## Invariance at a point

Let fᵢ be the occupations, gᵢ the orbital gradients at one point, and F = diag(f). A unitary matrix U mixes the orbitals:

τ = ½ Σᵢ fᵢ ‖gᵢ‖²

g′ᵢ = Σⱼ Uᵢⱼ gⱼ

The claim is that τ′ = τ for every choice of gradients if and only if UF = FU.

In Lean, `tau f g` is τ, `rotate U g` is g′, and `occ f` is F. The orbital labels form a finite type `n`. The gradients lie in a complex inner-product space `E`, and `[Nontrivial E]` says that it contains a nonzero vector, as ℂᵈ does for d ≥ 1. The occupations are arbitrary real numbers, not restricted to the interval from 0 to 1. The first index of U labels the new orbital; many texts use the transpose, which leaves the condition unchanged.

The vectors `g i` are not derived from orbitals in Lean. Reading `rotate U g` as the gradients of the rotated orbitals uses the fact that a position-independent U passes through ∇. For particular gradients, τ may also survive a rotation that does not commute with F, for example where all gradients vanish.

## From overlaps to occupation differences

With the inner product conjugate-linear in its first argument, expanding the norms gives

τ′ = ½ Σⱼₖ (U†FU)ⱼₖ ⟨gⱼ, gₖ⟩

If UF = FU, then U†FU = U†UF = F, so τ′ = τ.

For the converse, give orbital j a gradient e ≠ 0 and all others none. Then g′ᵢ = Uᵢⱼ e, and invariance reads

½ ‖e‖² Σᵢ fᵢ |Uᵢⱼ|² = ½ ‖e‖² fⱼ

Hence Σᵢ fᵢ |Uᵢⱼ|² = fⱼ for each j. Since the rows and columns of U are normalised, expanding the square gives

Σᵢⱼ (fᵢ − fⱼ)² |Uᵢⱼ|²
= Σᵢ fᵢ² + Σⱼ fⱼ² − 2 Σⱼ fⱼ Σᵢ fᵢ |Uᵢⱼ|²
= 2 Σⱼ fⱼ (fⱼ − Σᵢ fᵢ |Uᵢⱼ|²)
= 0

Every term on the left is nonnegative, so Uᵢⱼ = 0 whenever fᵢ ≠ fⱼ. This is the commutation condition, because

(UF − FU)ᵢⱼ = Uᵢⱼ (fⱼ − fᵢ)

It follows that every unitary U preserves τ for all gradients if and only if all occupations are equal. Equal occupations make F a multiple of the identity; if two differ, exchanging those orbitals gives a U that does not commute with F.

## The Lean file

```lean
import Mathlib

open Matrix

namespace KineticDensityRotation

noncomputable section

variable {n E : Type*} [Fintype n] [DecidableEq n]
  [NormedAddCommGroup E] [InnerProductSpace ℂ E]

/-- The kinetic density `τ = ½ ∑ f i ‖g i‖²` of orbitals with occupations `f i` and
gradients `g i` at a point. -/
def tau (f : n → ℝ) (g : n → E) : ℝ := 1 / 2 * ∑ i, f i * ‖g i‖ ^ 2

/-- The gradients after the orbitals are mixed by the matrix `U`. -/
def rotate (U : Matrix n n ℂ) (g : n → E) : n → E := fun i => ∑ j, U i j • g j

/-- The diagonal matrix of the occupations. -/
def occ (f : n → ℝ) : Matrix n n ℂ := Matrix.diagonal fun i => (f i : ℂ)

/-- The kinetic density of mixed orbitals is half the sum of the entries of the transformed
occupation matrix `Uᴴ diag(f) U`, each multiplied by the overlap of the original gradients with the
same indices. -/
theorem tau_rotate (f : n → ℝ) (U : Matrix n n ℂ) (g : n → E) :
    (tau f (rotate U g) : ℂ) =
      1 / 2 * ∑ j, ∑ k, (Uᴴ * occ f * U) j k * inner ℂ (g j) (g k) := by
  have hn : ∀ x : E, (‖x‖ : ℂ) ^ 2 = inner ℂ x x := by
    intro x
    rw [← Complex.ofReal_pow]
    apply Complex.ext
    · rw [Complex.ofReal_re]
      exact (inner_self_eq_norm_sq (𝕜 := ℂ) x).symm
    · rw [Complex.ofReal_im]
      exact (inner_self_im (𝕜 := ℂ) x).symm
  have h : ∀ i, (‖rotate U g i‖ : ℂ) ^ 2 =
      ∑ j, ∑ k, star (U i j) * U i k * inner ℂ (g j) (g k) := by
    intro i
    rw [hn]
    unfold rotate
    rw [sum_inner]
    refine Finset.sum_congr rfl fun j _ => ?_
    rw [inner_sum]
    refine Finset.sum_congr rfl fun k _ => ?_
    rw [inner_smul_left, inner_smul_right, starRingEnd_apply]
    ring
  have hM : ∀ j k, (Uᴴ * occ f * U) j k = ∑ i, star (U i j) * (f i : ℂ) * U i k := by
    intro j k
    rw [Matrix.mul_apply]
    refine Finset.sum_congr rfl fun i _ => ?_
    rw [occ, Matrix.mul_diagonal, Matrix.conjTranspose_apply]
  unfold tau
  push_cast
  simp only [h, hM, Finset.mul_sum, Finset.sum_mul]
  -- bring the sum over mixed orbitals to the inside
  rw [Finset.sum_comm]
  refine Finset.sum_congr rfl fun j _ => ?_
  rw [Finset.sum_comm]
  refine Finset.sum_congr rfl fun k _ => Finset.sum_congr rfl fun i _ => ?_
  ring

/-- A matrix commutes with the occupation matrix exactly when it never mixes orbitals of
different occupation. -/
theorem commute_occ_iff (f : n → ℝ) (U : Matrix n n ℂ) :
    Commute U (occ f) ↔ ∀ i j, f i ≠ f j → U i j = 0 := by
  constructor
  · intro h i j hij
    have h' := congrFun (congrFun h.eq i) j
    rw [occ, Matrix.mul_diagonal, Matrix.diagonal_mul] at h'
    have h2 : ((f i : ℂ) - f j) * U i j = 0 := by linear_combination -h'
    exact (mul_eq_zero.mp h2).resolve_left (sub_ne_zero.mpr (by exact_mod_cast hij))
  · intro h
    change U * occ f = occ f * U
    ext i j
    rw [occ, Matrix.mul_diagonal, Matrix.diagonal_mul]
    by_cases hij : f i = f j
    · rw [hij, mul_comm]
    · rw [h i j hij]
      simp

/-- Each column of a unitary matrix is normalised. -/
theorem column_norm {U : Matrix n n ℂ} (hU : star U * U = 1) (j : n) :
    ∑ i, ‖U i j‖ ^ 2 = 1 := by
  have h := congrFun (congrFun hU j) j
  rw [Matrix.mul_apply, Matrix.one_apply_eq] at h
  have h2 : ((∑ i, ‖U i j‖ ^ 2 : ℝ) : ℂ) = 1 := by
    push_cast
    refine Eq.trans (Finset.sum_congr rfl fun i _ => ?_) h
    rw [Matrix.star_apply]
    exact (Complex.conj_mul' _).symm
  exact_mod_cast h2

/-- For a unitary matrix, the sum of `‖U i j‖ ^ 2` weighted by squared occupation differences is
twice the sum over `j` of `f j` times the amount by which `f j` exceeds `∑ i, f i * ‖U i j‖ ^ 2`. -/
theorem mixing_identity (f : n → ℝ) {U : Matrix n n ℂ} (hU : U ∈ unitaryGroup n ℂ) :
    ∑ i, ∑ j, (f i - f j) ^ 2 * ‖U i j‖ ^ 2 =
      2 * ∑ j, f j * (f j - ∑ i, f i * ‖U i j‖ ^ 2) := by
  have col := column_norm (mem_unitaryGroup_iff'.mp hU)
  have row : ∀ i, ∑ j, ‖U i j‖ ^ 2 = 1 := by
    intro i
    have h := column_norm (U := star U) (by rw [star_star]; exact mem_unitaryGroup_iff.mp hU) i
    simpa only [Matrix.star_apply, norm_star] using h
  have a : ∑ i, ∑ j, f i * f i * ‖U i j‖ ^ 2 = ∑ i, f i * f i := by
    refine Finset.sum_congr rfl fun i _ => ?_
    rw [← Finset.mul_sum, row, mul_one]
  have b : ∑ i, ∑ j, f j * f j * ‖U i j‖ ^ 2 = ∑ j, f j * f j := by
    rw [Finset.sum_comm]
    refine Finset.sum_congr rfl fun j _ => ?_
    rw [← Finset.mul_sum, col, mul_one]
  have c : ∑ i, ∑ j, f i * f j * ‖U i j‖ ^ 2 = ∑ j, f j * ∑ i, f i * ‖U i j‖ ^ 2 := by
    rw [Finset.sum_comm]
    refine Finset.sum_congr rfl fun j _ => ?_
    rw [Finset.mul_sum]
    refine Finset.sum_congr rfl fun i _ => ?_
    ring
  -- expand the square and sum the three parts
  calc ∑ i, ∑ j, (f i - f j) ^ 2 * ‖U i j‖ ^ 2
      = ∑ i, ∑ j, f i * f i * ‖U i j‖ ^ 2 + ∑ i, ∑ j, f j * f j * ‖U i j‖ ^ 2
        - 2 * ∑ i, ∑ j, f i * f j * ‖U i j‖ ^ 2 := by
        simp only [Finset.mul_sum, ← Finset.sum_add_distrib, ← Finset.sum_sub_distrib]
        refine Finset.sum_congr rfl fun i _ => Finset.sum_congr rfl fun j _ => ?_
        ring
    _ = _ := by
        rw [a, b, c]
        simp only [mul_sub, Finset.sum_sub_distrib]
        ring

/-- If a unitary mixing preserves the kinetic density whenever one orbital carries a fixed
nonzero gradient `e` and all others have none, then it commutes with the occupation matrix. -/
theorem commute_of_single_gradient (f : n → ℝ) {U : Matrix n n ℂ}
    (hU : U ∈ unitaryGroup n ℂ) {e : E} (he : e ≠ 0)
    (H : ∀ j, tau f (rotate U (Pi.single j e : n → E)) = tau f (Pi.single j e : n → E)) :
    Commute U (occ f) := by
  have diag : ∀ j, ∑ i, f i * ‖U i j‖ ^ 2 = f j := by
    intro j
    have hr : ∀ i, rotate U (Pi.single j e : n → E) i = U i j • e := by
      intro i
      unfold rotate
      rw [Finset.sum_eq_single j]
      · rw [Pi.single_eq_same]
      · intro k _ hk
        rw [Pi.single_eq_of_ne hk, smul_zero]
      · intro hj
        exact absurd (Finset.mem_univ j) hj
    have hs : ∑ i, f i * ‖(Pi.single j e : n → E) i‖ ^ 2 = f j * ‖e‖ ^ 2 := by
      rw [Finset.sum_eq_single j]
      · rw [Pi.single_eq_same]
      · intro k _ hk
        rw [Pi.single_eq_of_ne hk]
        simp
      · intro hj
        exact absurd (Finset.mem_univ j) hj
    have h := H j
    unfold tau at h
    rw [hs] at h
    simp only [hr, norm_smul, mul_pow] at h
    have h3 : ∑ i, f i * (‖U i j‖ ^ 2 * ‖e‖ ^ 2) = (∑ i, f i * ‖U i j‖ ^ 2) * ‖e‖ ^ 2 := by
      rw [Finset.sum_mul]
      refine Finset.sum_congr rfl fun i _ => ?_
      ring
    rw [h3] at h
    exact mul_right_cancel₀ (pow_ne_zero 2 (norm_ne_zero_iff.mpr he)) (by linarith)
  -- the weighted mixing vanishes, hence each of its nonnegative terms does
  have h0 : ∑ i, ∑ j, (f i - f j) ^ 2 * ‖U i j‖ ^ 2 = 0 := by
    rw [mixing_identity f hU]
    simp [diag]
  rw [commute_occ_iff]
  intro i j hij
  have h1 := (Finset.sum_eq_zero_iff_of_nonneg
    (fun i _ => Finset.sum_nonneg fun j _ => by positivity)).mp h0 i (Finset.mem_univ i)
  have h2 := (Finset.sum_eq_zero_iff_of_nonneg
    (fun j _ => by positivity)).mp h1 j (Finset.mem_univ j)
  have h3 := (mul_eq_zero.mp h2).resolve_left (pow_ne_zero 2 (sub_ne_zero.mpr hij))
  exact norm_eq_zero.mp (pow_eq_zero_iff (two_ne_zero) |>.mp h3)

/-- A unitary mixing of the orbitals preserves the kinetic density for all gradients in a
nonzero complex inner-product space if and only if it commutes with the occupation matrix. -/
theorem tau_invariant_iff [Nontrivial E] (f : n → ℝ) {U : Matrix n n ℂ}
    (hU : U ∈ unitaryGroup n ℂ) :
    (∀ g : n → E, tau f (rotate U g) = tau f g) ↔ Commute U (occ f) := by
  constructor
  · intro H
    obtain ⟨e, he⟩ := exists_ne (0 : E)
    exact commute_of_single_gradient f hU he fun j => H _
  · intro h g
    have hUU : Uᴴ * U = 1 := mem_unitaryGroup_iff'.mp hU
    -- the transformed occupation matrix is the original one
    have hM : Uᴴ * occ f * U = (1 : Matrix n n ℂ)ᴴ * occ f * 1 := by
      rw [mul_assoc, ← h.eq, ← mul_assoc, hUU]
      simp
    have h1 : rotate (1 : Matrix n n ℂ) g = g := by
      funext i
      simp [rotate, Matrix.one_apply, ite_smul]
    have key := tau_rotate f U g
    rw [hM, ← tau_rotate, h1] at key
    exact Complex.ofReal_injective key

/-- The kinetic density is preserved by every unitary mixing, for all gradients in a nonzero
complex inner-product space, if and only if all occupations are equal. -/
theorem tau_invariant_all_iff [Nontrivial E] (f : n → ℝ) :
    (∀ U ∈ unitaryGroup n ℂ, ∀ g : n → E, tau f (rotate U g) = tau f g) ↔
      ∀ i j, f i = f j := by
  constructor
  · intro H i j
    by_contra hij
    -- exchange two orbitals of different occupation
    let S : Matrix n n ℂ := Matrix.of fun a b => if Equiv.swap i j a = b then 1 else 0
    have hS : S ∈ unitaryGroup n ℂ := by
      rw [mem_unitaryGroup_iff]
      ext a b
      by_cases hab : a = b
      · subst hab
        simp [S, Matrix.mul_apply, Matrix.star_apply]
      · simp [S, Matrix.mul_apply, Matrix.star_apply, hab]
    have h := (commute_occ_iff f S).mp ((tau_invariant_iff (E := E) f hS).mp (H S hS)) i j hij
    simp [S] at h
  · intro h U hU
    exact (tau_invariant_iff f hU).mpr
      ((commute_occ_iff f U).mpr fun i j hij => absurd (h i j) hij)

end

end KineticDensityRotation
```

```lean
#print axioms KineticDensityRotation.commute_of_single_gradient
#print axioms KineticDensityRotation.tau_invariant_all_iff
```

```
'KineticDensityRotation.commute_of_single_gradient' depends on axioms: [propext, Classical.choice, Quot.sound]
'KineticDensityRotation.tau_invariant_all_iff' depends on axioms: [propext, Classical.choice, Quot.sound]
```

## Overlaps, single gradients and the swap

`tau_rotate` is the overlap formula, stated in ℂ because the individual overlaps are complex. It writes each squared norm as an inner product, expands both arguments, and reorders the sums with `Finset.sum_comm`. `commute_occ_iff` compares the entries of UF and FU.

`column_norm` reads the diagonal of U†U = 1. `mixing_identity` applies it to U and to `star U`, which supplies the rows; its facts `a`, `b` and `c` are the three sums from the expanded square.

`commute_of_single_gradient` carries the converse, and needs invariance only for one fixed vector `e` placed on each orbital in turn by `Pi.single`. Cancelling ‖e‖² gives `diag`. Two uses of `Finset.sum_eq_zero_iff_of_nonneg` then pass from the vanishing double sum to its individual terms.

In `tau_invariant_iff`, one direction picks a nonzero `e` and calls that lemma. The other shows that U†FU equals the same expression with U replaced by 1, so `tau_rotate` can be applied backwards to recover the original τ. `tau_invariant_all_iff` builds the exchange matrix `S`, checks that it is unitary, and contradicts `commute_occ_iff` at the entry `S i j`, which equals 1 although `f i` and `f j` differ.
